import Mathlib

/-!
# Quasi-ballistic transistor current and backscattering

In a short n-channel transistor, nondegenerate electrons cross the top of the source barrier in two opposite streams with half-Maxwellian velocities at temperature T. Of the source stream, and of the drain electrons able to clear the barrier, the same fraction rr returns to its own contact. The mobile charge at the barrier top and rr are held fixed as the drain voltage V_D varies. Here y = exp(−qV_D/k_BT), with q the elementary charge, and BB = (1 − rr)/(1 + rr).

In saturation the drain stream is absent at the barrier top, and source electrons backscatter only in a layer of length l beginning there. x is the distance from the barrier top towards the drain, and J0 is the constant net electron flux towards the drain. lam is the backscattering mean free path: a stream reverses direction with probability dx/lam within a path dx along the channel.
-/

open Real

namespace QuasiBallisticTransistorCurrentAndBackscattering

/-- The current divided by its saturation value is (1 − y)/(1 + BB·y). Its derivative with respect to y is −(1 + BB)/(1 + BB·y)². -/
theorem deriv_current_over_saturation_current (rr y BB : ℝ) (hrr : 0 < rr) (hy : 0 < y) (hne : 1 + (1 - rr) / (1 + rr) * y ≠ 0)
    (hne1 : (1 + BB * y) ^ 2 ≠ 0) (eBB : BB = (1 - rr) / (1 + rr)) :
    deriv (fun y ↦ (1 - y) / (1 + (1 - rr) / (1 + rr) * y)) y = (-(1 + BB)) / (1 + BB * y) ^ 2 := by
  subst eBB
  have hder : HasDerivAt (fun y ↦ (1 - y) / (1 + (1 - rr) / (1 + rr) * y)) _ y :=
    ((hasDerivAt_id' _).const_sub 1).fun_div (((hasDerivAt_id' _).const_mul ((1 - rr) / (1 + rr))).const_add 1) hne
  rw [hder.deriv]
  ring

/-- The ratio of the current to the ballistic current at equal charge and drain voltage is BB·(1 + y)/(1 + BB·y). Its derivative with respect to y is BB·(1 − BB)/(1 + BB·y)². -/
theorem deriv_current_over_ballistic_current (rr y BB : ℝ) (hrr : 0 < rr) (hy : 0 < y) (hne : 1 + (1 - rr) / (1 + rr) * y ≠ 0)
    (hne1 : (1 + BB * y) ^ 2 ≠ 0) (eBB : BB = (1 - rr) / (1 + rr)) :
    deriv (fun y ↦ (1 - rr) / (1 + rr) * (1 + y) / (1 + (1 - rr) / (1 + rr) * y)) y = BB * (1 - BB) / (1 + BB * y) ^ 2 := by
  subst eBB
  have hder : HasDerivAt (fun y ↦ (1 - rr) / (1 + rr) * (1 + y) / (1 + (1 - rr) / (1 + rr) * y)) _ y :=
    (((hasDerivAt_id' _).const_add 1).const_mul ((1 - rr) / (1 + rr))).fun_div (((hasDerivAt_id' _).const_mul ((1 - rr) / (1 + rr))).const_add 1) hne
  rw [hder.deriv]
  ring

/-- With the flux J0·(1 + (l − x)/lam) towards the drain and the flux J0·(l − x)/lam towards the source, the derivative of the first with respect to x is minus the difference of the two, divided by lam. -/
theorem forward_flux_satisfies_rate_equation (x l lam J0 : ℝ) (hx : 0 < x) (hl : 0 < l) (hlam : 0 < lam) (hJ0 : 0 < J0) :
    deriv (fun x ↦ J0 * (1 + (l - x) / lam)) x = (-(J0 * (1 + (l - x) / lam) - J0 * (l - x) / lam)) / lam := by
  have hder : HasDerivAt (fun x ↦ J0 * (1 + (l - x) / lam)) _ x :=
    ((((hasDerivAt_id' _).const_sub l).div_const lam).const_add 1).const_mul J0
  rw [hder.deriv]
  ring

/-- For the backscattered fraction rr = l/(l + lam), the factor (1 − rr)/(1 + rr) equals lam/(lam + 2·l). -/
theorem saturation_factor_from_layer_length_and_mean_free_path (l lam : ℝ) (hl : 0 < l) (hlam : 0 < lam) :
    (1 - l / (l + lam)) / (1 + l / (l + lam)) = lam / (lam + 2 * l) := by
  field_simp
  ring

end QuasiBallisticTransistorCurrentAndBackscattering
